import Mathlib

/-!
# Boundary values of the charge-collection probability between two junctions

A particle track leaves electron–hole pairs in a field-free semiconductor island of width W. Junction 1 covers the end face at x = −W/2, junction 2 the end face at x = W/2, and the other faces reflect carriers. Injection is low, and the minority-carrier diffusivity D and lifetime τ are constant, giving the diffusion length L = √(Dτ).

The fraction P₂ of the charge generated at x that junction 2 collects obeys D∇²P₂ = P₂/τ, with P₂ = 1 on junction 2 and P₂ = 0 on junction 1. With u = x/L and a = W/(2L) > 0, the half-width in units of the diffusion length, the solution is P₂ = sinh(a + u)/sinh(2a). The theorems check the values of this expression at the junctions, u = a and u = −a.
-/

open Real

namespace BoundaryValuesOfTheChargeCollection

/-- At junction 2, where u = a, the collection probability P₂ = sinh(a + u)/sinh(2a) equals 1. -/
theorem collection_probability_eq_one_at_own_junction (a : ℝ) (ha : 0 < a) :
    sinh (a + a) / sinh (2 * a) = 1 := by
  field_simp
  ring

/-- At junction 1, where u = −a, the collection probability P₂ = sinh(a + u)/sinh(2a) equals 0. -/
theorem collection_probability_eq_zero_at_opposite_junction (a : ℝ) (ha : 0 < a) :
    sinh (a + (-a)) / sinh (2 * a) = 0 := by
  norm_num

end BoundaryValuesOfTheChargeCollection
